import Mathlib

/-!
# Evaporation over a condensation barrier: energy spectrum and angular law

Molecules evaporate from a flat surface at temperature T. The gas is ideal and classical; an arriving molecule sticks exactly when its normal translational energy exceeds a barrier E₀. By detailed balance, the evaporated flux equals the sticking part of the equilibrium Maxwell flux.

Symbols: ep = E₀/kT (k is Boltzmann's constant); x = E/kT, with E the total translational energy; mu = cos θ, with θ the angle from the surface normal; u = ep/mu², the threshold for x in that direction.

The theorems are calculus and algebra steps on the following model results, taken as given. In the evaporated flux, x has density (x−ep)·exp(ep−x) for x > ep, and mean ep+2. The flux per solid angle is proportional to mu·(1+u)·exp(−u). The mean of x in one direction is (u²+2u+2)/(1+u).
-/

open Real

namespace EvaporationOverACondensationBarrierEnergy

/-- With u = ep/mu², the derivative of mu²·exp(−u) with respect to mu is 2·mu·(1 + u)·exp(−u), which is proportional to the evaporated flux per solid angle. -/
theorem angular_flux_antiderivative (ep mu : ℝ) (hep : 0 < ep) (hmu : 0 < mu) :
    deriv (fun mu ↦ mu ^ 2 * exp ((-ep) / mu ^ 2)) mu = 2 * mu * (1 + ep / mu ^ 2) * exp ((-ep) / mu ^ 2) := by
  have hder : HasDerivAt (fun mu ↦ mu ^ 2 * exp ((-ep) / mu ^ 2)) _ mu :=
    ((hasDerivAt_id' _).fun_pow 2).fun_mul ((hasDerivAt_const _ (-ep)).fun_div ((hasDerivAt_id' _).fun_pow 2) (by positivity)).exp
  rw [hder.deriv]
  field_simp
  ring

/-- With u = ep/mu², the logarithm of the angular law is ln mu + ln(1 + u) − u, up to a constant. Its slope with respect to ln mu, written as mu times the derivative with respect to mu, is 1 + 2u²/(1 + u). -/
theorem angular_flux_log_slope (ep mu : ℝ) (hep : 0 < ep) (hmu : 0 < mu) :
    mu * deriv (fun mu ↦ log mu + log (1 + ep / mu ^ 2) - ep / mu ^ 2) mu = 1 + 2 * (ep / mu ^ 2) ^ 2 / (1 + ep / mu ^ 2) := by
  have hder : HasDerivAt (fun mu ↦ log mu + log (1 + ep / mu ^ 2) - ep / mu ^ 2) _ mu :=
    (((hasDerivAt_id' _).log (by positivity)).fun_add ((((hasDerivAt_const _ ep).fun_div ((hasDerivAt_id' _).fun_pow 2) (by positivity)).const_add 1).log (by positivity))).fun_sub ((hasDerivAt_const _ ep).fun_div ((hasDerivAt_id' _).fun_pow 2) (by positivity))
  rw [hder.deriv]
  field_simp
  ring

/-- For u > 0, the term u²/(1 + u) in the logarithmic slope of the angular law has the derivative u(u + 2)/(1 + u)² with respect to u. -/
theorem deriv_of_log_slope_term (u : ℝ) (hu : 0 < u) :
    deriv (fun u ↦ u ^ 2 / (1 + u)) u = u * (u + 2) / (1 + u) ^ 2 := by
  have hder : HasDerivAt (fun u ↦ u ^ 2 / (1 + u)) _ u :=
    ((hasDerivAt_id' _).fun_pow 2).fun_div ((hasDerivAt_id' _).const_add 1) (by positivity)
  rw [hder.deriv]
  ring

/-- The mean translational energy of the molecules leaving in one direction, (u² + 2u + 2)/(1 + u) in units of kT, equals u + 1 + 1/(1 + u). -/
theorem directional_mean_energy_decomposition (u : ℝ) (hu : 0 < u) :
    (u ^ 2 + 2 * u + 2) / (1 + u) = u + 1 + 1 / (1 + u) := by
  field_simp
  ring

/-- In units of kT, the mean translational energy over the hemisphere, ep + 2, exceeds the mean along the normal, where u = ep, by ep/(1 + ep). -/
theorem hemispherical_minus_normal_mean_energy (ep : ℝ) (hep : 0 < ep) :
    ep + 2 - (ep ^ 2 + 2 * ep + 2) / (1 + ep) = ep / (1 + ep) := by
  field_simp
  ring

/-- With u = ep/mu², the derivative of (ep + 2·mu²)·exp(−u) with respect to mu is 2·mu·(u² + 2u + 2)·exp(−u). This is proportional to the flux per solid angle times the mean translational energy in that direction. -/
theorem energy_weighted_angular_flux_antiderivative (ep mu : ℝ) (hep : 0 < ep) (hmu : 0 < mu) :
    deriv (fun mu ↦ (ep + 2 * mu ^ 2) * exp ((-ep) / mu ^ 2)) mu = 2 * mu * ((ep / mu ^ 2) ^ 2 + 2 * ep / mu ^ 2 + 2) * exp ((-ep) / mu ^ 2) := by
  have hder : HasDerivAt (fun mu ↦ (ep + 2 * mu ^ 2) * exp ((-ep) / mu ^ 2)) _ mu :=
    ((((hasDerivAt_id' _).fun_pow 2).const_mul 2).const_add ep).fun_mul ((hasDerivAt_const _ (-ep)).fun_div ((hasDerivAt_id' _).fun_pow 2) (by positivity)).exp
  rw [hder.deriv]
  field_simp
  ring

end EvaporationOverACondensationBarrierEnergy
